import Mathlib

/-!
# Intraband and interband Gilbert damping in a two-orbital half-metal model

In a model half-metal, two orbitals carry angular momentum ±ħ along a crystal axis. The exchange splitting is infinite, so only majority-spin states remain. The magnetisation makes the angle th with the axis and moves in th. The crystal splitting is d and the spin-orbit strength xs. The two bands lie half their splitting above and below a common band energy.

For the damping, electrons are independent, vertex corrections are neglected, the density of states is constant, and levels are Lorentzians of half-width q/(2 s), with q = ħ and s the lifetime. Here b = xs cos th, t = xs sin th / 2, and gap = √(d² + b²) is the band splitting. The damping is given in units of γħD/M_c, with γ the gyromagnetic ratio, D the density of states per orbital and cell, and M_c the magnetic moment per cell.
-/

open Real

namespace IntrabandAndInterbandGilbertDampingIn

/-- The square of the derivative of half the band splitting with respect to the angle th equals xs⁴ sin² th cos² th / (4 (d² + xs² cos² th)). -/
theorem sq_deriv_half_band_splitting_wrt_angle (th d xs : ℝ) (hth : 0 < th) (hd : 0 < d) (hxs : 0 < xs)
    (hne : 4 * (d ^ 2 + xs ^ 2 * (cos th) ^ 2) ≠ 0) :
    (deriv (fun th ↦ √(d ^ 2 + xs ^ 2 * (cos th) ^ 2) / 2) th) ^ 2 = xs ^ 4 * (sin th) ^ 2 * (cos th) ^ 2 / (4 * (d ^ 2 + xs ^ 2 * (cos th) ^ 2)) := by
  have hder : HasDerivAt (fun th ↦ √(d ^ 2 + xs ^ 2 * (cos th) ^ 2) / 2) _ th :=
    (((((hasDerivAt_id' _).cos.fun_pow 2).const_mul (xs ^ 2)).const_add (d ^ 2)).sqrt (by positivity)).div_const 2
  rw [hder.deriv]
  field_simp
  rw [Real.sq_sqrt (by positivity)]
  ring

/-- The sum of the intraband and interband damping terms written with the Lorentzian half-width q/(2 s) equals the sum written with the lifetime s. -/
theorem damping_half_width_form_eq_lifetime_form (s t b d q gap : ℝ) (hs : 0 < s) (ht : 0 < t) (hb : 0 < b) (hd : 0 < d) (hq : 0 < q)
    (egap : gap = √(d ^ 2 + b ^ 2)) :
    t ^ 2 * b ^ 2 / (√(d ^ 2 + b ^ 2)) ^ 2 / (q / (2 * s)) + 4 * (q / (2 * s)) * t ^ 2 * d ^ 2 / (√(d ^ 2 + b ^ 2)) ^ 2 / ((√(d ^ 2 + b ^ 2)) ^ 2 + 4 * (q / (2 * s)) ^ 2) = 2 * t ^ 2 * b ^ 2 / gap ^ 2 * s / q + 2 * t ^ 2 * d ^ 2 / gap ^ 2 * (q / s) / (gap ^ 2 + (q / s) ^ 2) := by
  subst egap
  field_simp
  ring

end IntrabandAndInterbandGilbertDampingIn
